import Mathlib

/-!
# Coverage of a surface site by neutral and negative acceptor molecules

A site on a semiconductor surface is empty or holds one undissociated acceptor molecule, either neutral (a spin doublet) or negative (a singlet). Site, ideal gas and semiconductor are in equilibrium at temperature T, and charging leaves the vibrational partition function of the adsorbed molecule unchanged.

The statistical weight of the neutral molecule for one spin direction is x = s exp(μ/kT), with μ the chemical potential of the gas molecules and s the partition function of the neutral adsorbed molecule for one spin direction. The total neutral weight 2x is proportional to the gas pressure. The symbol u stands for (E_F − E_a)/kT, with E_F the Fermi level and E_a the acceptor level, both at the surface; it is taken as positive. The weights of the four states, with 1 for the empty site, add up to Ξ = 1 + 2x + x exp(u), and exp(u)/2 is the ratio of negative to neutral molecules.
-/

open Real

namespace CoverageOfASurfaceSiteBy

/-- The derivative of ln Ξ with respect to x at fixed u, multiplied by x, equals the total coverage, neutral and negative together, in the form of the Wolkenstein isotherm. -/
theorem coverage_from_log_derivative_in_x (x u : ℝ) (hx : 0 < x) (hu : 0 < u) :
    x * deriv (fun x ↦ log (1 + 2 * x + x * exp u)) x = 2 * x * (1 + exp u / 2) / (1 + 2 * x * (1 + exp u / 2)) := by
  have hder : HasDerivAt (fun x ↦ log (1 + 2 * x + x * exp u)) _ x :=
    ((((hasDerivAt_id' _).const_mul 2).const_add 1).fun_add ((hasDerivAt_id' _).mul_const (exp u))).log (by positivity)
  rw [hder.deriv]
  ring

/-- The derivative of ln Ξ with respect to u at fixed x equals the coverage by negative molecules alone. -/
theorem negative_coverage_from_derivative_in_u (x u : ℝ) (hx : 0 < x) (hu : 0 < u) :
    deriv (fun u ↦ log (1 + 2 * x + x * exp u)) u = 2 * x * (exp u / 2) / (1 + 2 * x * (1 + exp u / 2)) := by
  have hder : HasDerivAt (fun u ↦ log (1 + 2 * x + x * exp u)) _ u :=
    (((hasDerivAt_id' _).exp.const_mul x).const_add (1 + 2 * x)).log (by positivity)
  rw [hder.deriv]
  ring

end CoverageOfASurfaceSiteBy
